import Mathlib

/-!
# Exchange and screening identities for finite-size errors of the electron gas

A spin-unpolarised electron gas has density nn, Fermi wave number kF and plasma frequency ω_p = √(4π·nn), in Hartree atomic units. Assume a periodic box shares the infinite gas's structure factor S. Finite-size energy errors per electron are then differences between a sum and an integral of 2πS/k² over wave vectors of length k.

Exchange uses the free-electron structure factor S₀ = 3k/(4kF) − k³/(16kF³) up to k = 2kF, and 1 beyond.

The free density response at imaginary frequency i·u is modelled by one mode of frequency w0: χ₀ = −nn·k²/(u² + w0²). The Coulomb interaction 4π/k², scaled by the coupling constant lam, screens it in the random phase approximation: 1/χ = 1/χ₀ − lam·4π/k². At lam = 1 the interaction-energy integrand is 2πS/k² = π/√(w0² + ω_p²), where w0 vanishes as k → 0.
-/

open Real

namespace ExchangeAndScreeningIdentitiesForFinite

/-- The free-electron structure factor 3k/(4kF) − k³/(16kF³) equals 1 at k = 2kF. -/
theorem free_structure_factor_eq_one_at_twice_fermi_wave_number (kF : ℝ) (hkF : 0 < kF) :
    3 * (2 * kF) / (4 * kF) - (2 * kF) ^ 3 / (16 * kF ^ 3) = 1 := by
  field_simp
  ring

/-- With S₀ in its form for k ≤ 2kF, the exchange integrand 2πS₀/k² equals 3π/(2kF·k) minus the linear term πk/(8kF³). -/
theorem exchange_integrand_eq_inverse_k_term_sub_linear_term (k kF : ℝ) (hk : 0 < k) (hkF : 0 < kF) :
    2 * π / k ^ 2 * (3 * k / (4 * kF) - k ^ 3 / (16 * kF ^ 3)) = 3 * π / (2 * kF * k) - π * k / (8 * kF ^ 3) := by
  field_simp
  ring

/-- The screened response 1/(1/χ₀ − lam·4π/k²) has the same single-mode form as χ₀, with the squared frequency w0² replaced by w0² + lam·4π·nn. -/
theorem screened_single_mode_response_has_shifted_frequency (k nn w0 lam u : ℝ) (hk : 0 < k) (hnn : 0 < nn) (hw0 : 0 < w0) (hlam : 0 < lam)
    (hu : 0 < u) (hne : (-(u ^ 2 + w0 ^ 2)) / (nn * k ^ 2) - lam * 4 * π / k ^ 2 ≠ 0) :
    1 / ((-(u ^ 2 + w0 ^ 2)) / (nn * k ^ 2) - lam * 4 * π / k ^ 2) = (-nn) * k ^ 2 / (u ^ 2 + w0 ^ 2 + lam * 4 * π * nn) := by
  grind

/-- The quantity π/ω_p, which is the value of the full-coupling interaction-energy integrand at k = 0, equals ω_p/(4·nn). -/
theorem pi_div_plasma_frequency_eq_plasma_frequency_div_four_density (nn : ℝ) (hnn : 0 < nn) :
    π / √(4 * π * nn) = √(4 * π * nn) / (4 * nn) := by
  grind

end ExchangeAndScreeningIdentitiesForFinite
